import Mathlib

/-!
# Oxygen atom density in a chamber fed by a pulsed remote plasma

A remote O₂ plasma supplies oxygen atoms to a quartz chamber. Their density is uniform in the chamber and zero at ignition. While the plasma is on, the supply per volume and time is the constant G; after switch-off it is zero. Impacts on the surfaces and the gas flow remove atoms at a total rate per volume equal to the density divided by the lifetime tau, which is the same during and after the plasma.

The time since ignition is t, and nr is the density at time t while the plasma is on. The plasma is on for the duration ton. The time since switch-off is s, and na is the density at time s in the afterglow.
-/

open Real

namespace OxygenAtomDensityInAChamber

/-- While the plasma is on, the density nr = G·tau·(1 − exp(−t/tau)) changes with time t at the rate G − nr/tau, the supply minus the loss. -/
theorem density_rise_satisfies_supply_loss_balance (t tau G nr : ℝ) (ht : 0 < t) (htau : 0 < tau) (hG : 0 < G)
    (enr : nr = G * tau * (1 - exp ((-t) / tau))) :
    deriv (fun t ↦ G * tau * (1 - exp ((-t) / tau))) t = G - nr / tau := by
  subst enr
  have hder : HasDerivAt (fun t ↦ G * tau * (1 - exp ((-t) / tau))) _ t :=
    (((hasDerivAt_id' _).fun_neg.div_const tau).exp.const_sub 1).const_mul (G * tau)
  rw [hder.deriv]
  field_simp
  ring

/-- After switch-off, the density na = G·tau·(1 − exp(−ton/tau))·exp(−s/tau) has the derivative −na/tau with respect to the time s. -/
theorem afterglow_density_satisfies_decay_equation (s ton tau G na : ℝ) (hs : 0 < s) (hton : 0 < ton) (htau : 0 < tau) (hG : 0 < G)
    (ena : na = G * tau * (1 - exp ((-ton) / tau)) * exp ((-s) / tau)) :
    deriv (fun s ↦ G * tau * (1 - exp ((-ton) / tau)) * exp ((-s) / tau)) s = (-na) / tau := by
  subst ena
  have hder : HasDerivAt (fun s ↦ G * tau * (1 - exp ((-ton) / tau)) * exp ((-s) / tau)) _ s :=
    ((hasDerivAt_id' _).fun_neg.div_const tau).exp.const_mul (G * tau * (1 - exp ((-ton) / tau)))
  rw [hder.deriv]
  ring

end OxygenAtomDensityInAChamber
